import Mathlib

/-!
# Electron multiplication register: variance and generating function for one input electron

One electron enters a multiplication register. In each stage every electron is passed on and, independently with probability p > 0, frees one more. If the packet has mean size m and variance v, one stage later it has mean (1 + p)m and variance (1 + p)²v + p(1 − p)m. The coefficient cv = (1 − p)/(1 + p) belongs to the trial variance v = cv·m(m − 1).

The generating function of the electron count k is G = ⟨sᵏ⟩, with argument s. For many weak stages (p → 0), u is the number of stages crossed times p, and exp u is the gain. In this limit the stage recursion for G becomes dG/du = G(G − 1), with G = s at u = 0. Gu denotes the value at u of s/(exp u − (exp u − 1)s).
-/

open Real

namespace ElectronMultiplicationRegisterVarianceAndGenerating

/-- With cv = (1 − p)/(1 + p), one step of the variance recursion takes cv·m(m − 1) to the same expression with the mean m replaced by the next stage's mean (1 + p)m. -/
theorem trial_variance_satisfies_stage_recursion (p m cv : ℝ) (hp : 0 < p) (hm : 0 < m) (ecv : cv = (1 - p) / (1 + p)) :
    (1 + p) ^ 2 * cv * m * (m - 1) + p * (1 - p) * m = cv * (1 + p) * m * ((1 + p) * m - 1) := by
  subst ecv
  field_simp
  ring

/-- For s > 0 and u > 0, and where its denominator is nonzero, G = s/(exp u − (exp u − 1)s) satisfies dG/du = G(G − 1) at fixed s. -/
theorem generating_function_satisfies_weak_stage_equation (s u Gu : ℝ) (hs : 0 < s) (hu : 0 < u) (hne : exp u - (exp u - 1) * s ≠ 0)
    (eGu : Gu = s / (exp u - (exp u - 1) * s)) :
    deriv (fun u ↦ s / (exp u - (exp u - 1) * s)) u = Gu * (Gu - 1) := by
  subst eGu
  have hder : HasDerivAt (fun u ↦ s / (exp u - (exp u - 1) * s)) _ u :=
    (hasDerivAt_const _ s).fun_div ((hasDerivAt_id' _).exp.fun_sub (((hasDerivAt_id' _).exp.sub_const 1).mul_const s)) hne
  rw [hder.deriv]
  field_simp
  ring

/-- For s > 0, the expression s/(exp u − (exp u − 1)s) equals s at u = 0, which is the generating function of a single electron. -/
theorem generating_function_satisfies_initial_condition (s : ℝ) (hs : 0 < s) (hne : exp 0 - (exp 0 - 1) * s ≠ 0) :
    s / (exp 0 - (exp 0 - 1) * s) = s := by
  norm_num

end ElectronMultiplicationRegisterVarianceAndGenerating
